import Mathlib

/-!
# Newton step for a diode fed through a resistor

A source of voltage Vs feeds a diode to ground through a resistor R. At diode voltage V the diode carries the current Is·[exp(V/a) − 1], where Is is its saturation current and a = n·kB·T/q is its voltage scale, with ideality factor n, Boltzmann constant kB, temperature T and elementary charge q. Newton's method with full steps seeks the voltage V* at which the currents through resistor and diode balance.

In the theorems, u = (V − V*)/a is the error of the present iterate in units of a, and g = (R·Is/a)·exp(V*/a) is the diode conductance at the solution multiplied by R. The current balance then reads u + g·(eᵘ − 1) = 0. The iterate lies above the solution, so u > 0, and g is positive.
-/

open Real

namespace NewtonStepForADiodeFed

/-- One Newton step for the scaled current balance u + g·(eᵘ − 1) = 0 takes the error u to u − 1 + (1 + g − u)/(1 + g·eᵘ). -/
theorem newton_step_of_scaled_diode_equation (u g : ℝ) (hu : 0 < u) (hg : 0 < g) (hne : deriv (fun u ↦ u + g * (exp u - 1)) u ≠ 0) :
    u - (u + g * (exp u - 1)) / deriv (fun u ↦ u + g * (exp u - 1)) u = u - 1 + (1 + g - u) / (1 + g * exp u) := by
  have hder : HasDerivAt (fun u ↦ u + g * (exp u - 1)) _ u :=
    (hasDerivAt_id' _).fun_add (((hasDerivAt_id' _).exp.sub_const 1).const_mul g)
  rw [hder.deriv]
  field_simp
  ring

/-- The error after one Newton step, u − 1 + (1 + g − u)/(1 + g·eᵘ), equals g·[1 + (u − 1)·eᵘ]/(1 + g·eᵘ). -/
theorem newton_step_over_common_denominator (u g : ℝ) (hu : 0 < u) (hg : 0 < g) :
    u - 1 + (1 + g - u) / (1 + g * exp u) = g * (1 + (u - 1) * exp u) / (1 + g * exp u) := by
  field_simp
  ring

end NewtonStepForADiodeFed
